import Mathlib

/-!
# Escape routing from a square pad array: counting traces and places

A square array has k × k pads. Every pad gets its own trace, led out of the array on one layer without vias, and traces cross neither each other nor foreign pads. The closed square through the centres of the outermost pads passes 4(k − 1) gaps between adjacent pads, and each gap has places for at most n traces. The (k − 2)² interior pads must each send a trace through one of these gaps, while outermost pads can leave outward. The shortage is the number of traces that need a gap minus the number of places, (k − 2)² − 4n(k − 1); it is negative if places are left over. The symbol q stands for k − 1. In one variant a side is blocked: no trace may cross the line through the centres of its outermost pads, so its k − 2 non-corner pads need gaps too.
-/

open Real

namespace EscapeRoutingFromASquarePad

/-- The number of all pads minus the number of interior pads is 4(k − 1), the number of outermost pads. -/
theorem outermost_pad_count (k : ℝ) (hk : 0 < k) :
    k ^ 2 - (k - 2) ^ 2 = 4 * (k - 1) := by
  ring

/-- The shortage, expanded in powers of k, is k² − 4(n + 1)k + 4(n + 1). -/
theorem shortage_as_quadratic_in_array_size (k n : ℝ) (hk : 0 < k) (hn : 0 < n) :
    (k - 2) ^ 2 - 4 * n * (k - 1) = k ^ 2 - 4 * (n + 1) * k + 4 * (n + 1) := by
  ring

/-- The shortage, written with q = k − 1 and divided by q, equals q + 1/q − (4n + 2). -/
theorem shortage_divided_by_q (n q : ℝ) (hn : 0 < n) (hq : 0 < q) :
    ((q - 1) ^ 2 - 4 * n * q) / q = q + 1 / q - (4 * n + 2) := by
  field_simp
  ring

/-- With one trace per gap, the shortage changes by 2k − 7 when the array goes from k to k + 1 pads per side. -/
theorem shortage_change_per_added_row_and_column (k : ℝ) (hk : 0 < k) :
    (k + 1 - 2) ^ 2 - 4 * k - ((k - 2) ^ 2 - 4 * (k - 1)) = 2 * k - 7 := by
  ring

/-- The interior pads and the non-corner pads of one blocked side together number (k − 2)(k − 1). -/
theorem traces_needing_gap_with_one_side_blocked (k : ℝ) (hk : 0 < k) :
    (k - 2) ^ 2 + (k - 2) = (k - 2) * (k - 1) := by
  ring

end EscapeRoutingFromASquarePad
